import Mathlib

/-!
# Hougen–Watson rate laws for an isomerisation on a surface site

The isomerisation A ⇌ B runs on independent, identical surface sites, each empty or holding one A or one B. Temperature and the gas pressures pA and pB are constant. A adsorbs (rate constant ka), adsorbed A turns into adsorbed B (forward rate constant ks), and B desorbs (rate constant kd); all steps are reversible. KA and KB are the adsorption constants of A and B, Keq is the equilibrium ratio pB/pA, and Ksy is the equilibrium constant of the surface step.

The steady net rate from A to B per site is rate = (pA − pB/Keq)/Ssy, with Ssy the sum of three terms, one per step. Fa, Fs and Fd are the net rates per site when adsorption, surface reaction or desorption alone is controlling and the other two steps are quasi-equilibrated. Csy and Esy are the constant term and the coefficient of pA in the denominator of the initial rate.
-/

open Real

namespace HougenWatsonRateLawsForAn

/-- For nonzero rates, the reciprocal of the steady rate is the sum of the reciprocals of the adsorption-controlled, surface-reaction-controlled and desorption-controlled rates. -/
theorem reciprocal_rate_eq_sum_of_reciprocal_limiting_rates (ka ks kd KA KB Keq pA pB Fa Fd Fs Ssy rate : ℝ) (hka : 0 < ka) (hks : 0 < ks)
    (hkd : 0 < kd) (hKA : 0 < KA) (hKB : 0 < KB) (hKeq : 0 < Keq) (hpA : 0 < pA)
    (hpB : 0 < pB) (hne : rate ≠ 0) (hne1 : Fa ≠ 0) (hne2 : Fs ≠ 0) (hne3 : Fd ≠ 0)
    (eFa : Fa = ka * (pA - pB / Keq) / (1 + KA * pB / Keq + KB * pB))
    (eFd : Fd = kd * KB * (Keq * pA - pB) / (1 + KA * pA + Keq * KB * pA))
    (eFs : Fs = ks * KA * (pA - pB / Keq) / (1 + KA * pA + KB * pB))
    (eSsy : Ssy = (1 + KA * pB / Keq + KB * pB) / ka + (1 + KA * pA + KB * pB) / (ks * KA) + (1 + KA * pA + Keq * KB * pA) / (kd * Keq * KB))
    (erate : rate = (pA - pB / Keq) / Ssy) :
    1 / rate = 1 / Fa + 1 / Fs + 1 / Fd := by
  subst erate eSsy eFs eFd eFa
  field_simp

/-- The sensitivity ka·(∂rate/∂ka)/rate, taken at fixed pressures and other constants, equals rate/Fa. -/
theorem sensitivity_to_adsorption_rate_constant (ka ks kd KA KB Keq pA pB Fa Ssy rate : ℝ) (hka : 0 < ka) (hks : 0 < ks) (hkd : 0 < kd)
    (hKA : 0 < KA) (hKB : 0 < KB) (hKeq : 0 < Keq) (hpA : 0 < pA) (hpB : 0 < pB)
    (hne : rate ≠ 0) (hne1 : Fa ≠ 0)
    (eFa : Fa = ka * (pA - pB / Keq) / (1 + KA * pB / Keq + KB * pB))
    (eSsy : Ssy = (1 + KA * pB / Keq + KB * pB) / ka + (1 + KA * pA + KB * pB) / (ks * KA) + (1 + KA * pA + Keq * KB * pA) / (kd * Keq * KB))
    (erate : rate = (pA - pB / Keq) / Ssy) :
    ka * deriv (fun ka ↦ (pA - pB / Keq) / ((1 + KA * pB / Keq + KB * pB) / ka + (1 + KA * pA + KB * pB) / (ks * KA) + (1 + KA * pA + Keq * KB * pA) / (kd * Keq * KB))) ka / rate = rate / Fa := by
  subst erate eSsy eFa
  have hder : HasDerivAt (fun ka ↦ (pA - pB / Keq) / ((1 + KA * pB / Keq + KB * pB) / ka + (1 + KA * pA + KB * pB) / (ks * KA) + (1 + KA * pA + Keq * KB * pA) / (kd * Keq * KB))) _ ka :=
    (hasDerivAt_const _ (pA - pB / Keq)).fun_div ((((hasDerivAt_const _ (1 + KA * pB / Keq + KB * pB)).fun_div (hasDerivAt_id' _) (by positivity)).add_const ((1 + KA * pA + KB * pB) / (ks * KA))).add_const ((1 + KA * pA + Keq * KB * pA) / (kd * Keq * KB))) (by positivity)
  rw [hder.deriv]
  field_simp
  ring

/-- The sensitivity ks·(∂rate/∂ks)/rate, taken at fixed pressures and other constants, equals rate/Fs. -/
theorem sensitivity_to_surface_reaction_rate_constant (ka ks kd KA KB Keq pA pB Fs Ssy rate : ℝ) (hka : 0 < ka) (hks : 0 < ks) (hkd : 0 < kd)
    (hKA : 0 < KA) (hKB : 0 < KB) (hKeq : 0 < Keq) (hpA : 0 < pA) (hpB : 0 < pB)
    (hne : rate ≠ 0) (hne1 : Fs ≠ 0)
    (eFs : Fs = ks * KA * (pA - pB / Keq) / (1 + KA * pA + KB * pB))
    (eSsy : Ssy = (1 + KA * pB / Keq + KB * pB) / ka + (1 + KA * pA + KB * pB) / (ks * KA) + (1 + KA * pA + Keq * KB * pA) / (kd * Keq * KB))
    (erate : rate = (pA - pB / Keq) / Ssy) :
    ks * deriv (fun ks ↦ (pA - pB / Keq) / ((1 + KA * pB / Keq + KB * pB) / ka + (1 + KA * pA + KB * pB) / (ks * KA) + (1 + KA * pA + Keq * KB * pA) / (kd * Keq * KB))) ks / rate = rate / Fs := by
  subst erate eSsy eFs
  have hder : HasDerivAt (fun ks ↦ (pA - pB / Keq) / ((1 + KA * pB / Keq + KB * pB) / ka + (1 + KA * pA + KB * pB) / (ks * KA) + (1 + KA * pA + Keq * KB * pA) / (kd * Keq * KB))) _ ks :=
    (hasDerivAt_const _ (pA - pB / Keq)).fun_div ((((hasDerivAt_const _ (1 + KA * pA + KB * pB)).fun_div ((hasDerivAt_id' _).mul_const KA) (by positivity)).const_add ((1 + KA * pB / Keq + KB * pB) / ka)).add_const ((1 + KA * pA + Keq * KB * pA) / (kd * Keq * KB))) (by positivity)
  rw [hder.deriv]
  field_simp
  ring

/-- The sensitivity kd·(∂rate/∂kd)/rate, taken at fixed pressures and other constants, equals rate/Fd. -/
theorem sensitivity_to_desorption_rate_constant (ka ks kd KA KB Keq pA pB Fd Ssy rate : ℝ) (hka : 0 < ka) (hks : 0 < ks) (hkd : 0 < kd)
    (hKA : 0 < KA) (hKB : 0 < KB) (hKeq : 0 < Keq) (hpA : 0 < pA) (hpB : 0 < pB)
    (hne : rate ≠ 0) (hne1 : Fd ≠ 0)
    (eFd : Fd = kd * KB * (Keq * pA - pB) / (1 + KA * pA + Keq * KB * pA))
    (eSsy : Ssy = (1 + KA * pB / Keq + KB * pB) / ka + (1 + KA * pA + KB * pB) / (ks * KA) + (1 + KA * pA + Keq * KB * pA) / (kd * Keq * KB))
    (erate : rate = (pA - pB / Keq) / Ssy) :
    kd * deriv (fun kd ↦ (pA - pB / Keq) / ((1 + KA * pB / Keq + KB * pB) / ka + (1 + KA * pA + KB * pB) / (ks * KA) + (1 + KA * pA + Keq * KB * pA) / (kd * Keq * KB))) kd / rate = rate / Fd := by
  subst erate eSsy eFd
  have hder : HasDerivAt (fun kd ↦ (pA - pB / Keq) / ((1 + KA * pB / Keq + KB * pB) / ka + (1 + KA * pA + KB * pB) / (ks * KA) + (1 + KA * pA + Keq * KB * pA) / (kd * Keq * KB))) _ kd :=
    (hasDerivAt_const _ (pA - pB / Keq)).fun_div (((hasDerivAt_const _ (1 + KA * pA + Keq * KB * pA)).fun_div (((hasDerivAt_id' _).mul_const Keq).mul_const KB) (by positivity)).const_add ((1 + KA * pB / Keq + KB * pB) / ka + (1 + KA * pA + KB * pB) / (ks * KA))) (by positivity)
  rw [hder.deriv]
  field_simp
  ring

/-- With no B in the gas, the steady-rate formula reduces to pA/(Csy + Esy·pA). -/
theorem initial_rate_eq_hyperbola_in_pressure (ka ks kd KA KB Keq pA Csy Ksy Esy : ℝ) (hka : 0 < ka) (hks : 0 < ks) (hkd : 0 < kd)
    (hKA : 0 < KA) (hKB : 0 < KB) (hKeq : 0 < Keq) (hpA : 0 < pA)
    (hne : (1 + KA * 0 / Keq + KB * 0) / ka + (1 + KA * pA + KB * 0) / (ks * KA) + (1 + KA * pA + Keq * KB * pA) / (kd * Keq * KB) ≠ 0)
    (eCsy : Csy = 1 / ka + 1 / (ks * KA) + 1 / (kd * Keq * KB)) (eKsy : Ksy = Keq * KB / KA)
    (eEsy : Esy = 1 / ks + (1 + 1 / Ksy) / kd) :
    (pA - 0 / Keq) / ((1 + KA * 0 / Keq + KB * 0) / ka + (1 + KA * pA + KB * 0) / (ks * KA) + (1 + KA * pA + Keq * KB * pA) / (kd * Keq * KB)) = pA / (Csy + Esy * pA) := by
  subst eEsy eKsy eCsy
  field_simp
  ring

end HougenWatsonRateLawsForAn
